import Mathlib

/-!
# Stationary composition gradient for a spherical nucleus in an amorphous interlayer

A spherical silicide crystal of radius r forms in an amorphous metal–silicon interlayer whose composition c, the atomic fraction of silicon, varies linearly with position. Each volume element crystallises at the composition it already has. The driving force per volume is g − (a/2)(c − c₀)², so g is its maximum value, and a is the positive curvature coefficient. The sphere is centred where c = c₀. Its sharp, isotropic interface has the constant energy per area s, and strain energy is neglected.

The work of formation is stationary with respect to the radius when the square of the composition gradient equals Q(r) = 6(g r − 2s)/(a r³). A negative Q(r) means that no gradient makes the radius r stationary.
-/

open Real

namespace StationaryCompositionGradientForASpherical

/-- The derivative of Q(r), the squared composition gradient required for a stationary sphere, with respect to the radius r is 12(3s − g r)/(a r⁴). -/
theorem deriv_stationary_gradient_sq (r a g s : ℝ) (hr : 0 < r) (ha : 0 < a) (hg : 0 < g) (hs : 0 < s) :
    deriv (fun r ↦ 6 * (g * r - 2 * s) / (a * r ^ 3)) r = 12 * (3 * s - g * r) / (a * r ^ 4) := by
  have hder : HasDerivAt (fun r ↦ 6 * (g * r - 2 * s) / (a * r ^ 3)) _ r :=
    ((((hasDerivAt_id' _).const_mul g).sub_const (2 * s)).const_mul 6).fun_div (((hasDerivAt_id' _).fun_pow 3).const_mul a) (by positivity)
  rw [hder.deriv]
  field_simp
  ring

/-- At the radius 3s/g, the squared composition gradient required for a stationary sphere is 2g³/(9a s²). -/
theorem stationary_gradient_sq_at_three_s_div_g (a g s : ℝ) (ha : 0 < a) (hg : 0 < g) (hs : 0 < s) :
    6 * (g * (3 * s / g) - 2 * s) / (a * (3 * s / g) ^ 3) = 2 * g ^ 3 / (9 * a * s ^ 2) := by
  field_simp
  ring

end StationaryCompositionGradientForASpherical
